import Mathlib

/-!
# Surface impedance of a two-beam metal with specular reflection

A metal fills the half-space z > 0. Its electrons form two equal beams with opposite velocities along z, share one relaxation time and reflect specularly at the surface. The displacement current is neglected. Fields vary in time as exp(−iωt), and the surface impedance is Z = E(0)/H(0), with E the electric field along the surface and H the magnetic field.

K1 and K2 are the decay constants of the two exponentials exp(−K1·z) and exp(−K2·z) that make up E in the metal. At real frequency ω they are complex; the theorems treat the case of positive real, unequal values. x is the wave number along z in the integral for Z, whose integrand is 1/(x² − iωμ₀σ(x)). Here σ(x) is the conductivity of the unbounded metal, and −iωμ₀σ(x) = K1²·K2²/(x² + K1² + K2²).
-/

open Real

namespace SurfaceImpedanceOfATwoBeam

/-- The integrand of the surface impedance splits into two partial fractions in the squared wave number, one for each decay constant. -/
theorem impedance_integrand_partial_fractions (x K1 K2 : ℝ) (hx : 0 < x) (hK1 : 0 < K1) (hK2 : 0 < K2) (hne : K2 ^ 2 - K1 ^ 2 ≠ 0) :
    1 / (x ^ 2 + K1 ^ 2 * K2 ^ 2 / (x ^ 2 + K1 ^ 2 + K2 ^ 2)) = (K2 ^ 2 / (x ^ 2 + K1 ^ 2) - K1 ^ 2 / (x ^ 2 + K2 ^ 2)) / (K2 ^ 2 - K1 ^ 2) := by
  field_simp
  ring

/-- The expression for Z/(−iωμ₀) found by integrating the partial fractions term by term equals the one found from the boundary-value problem. -/
theorem integral_and_boundary_value_impedance_factors_agree (K1 K2 : ℝ) (hK1 : 0 < K1) (hK2 : 0 < K2) (hne : K2 ^ 2 - K1 ^ 2 ≠ 0) :
    (K2 ^ 2 / K1 - K1 ^ 2 / K2) / (K2 ^ 2 - K1 ^ 2) = (K1 ^ 2 + K1 * K2 + K2 ^ 2) / (K1 * K2 * (K1 + K2)) := by
  field_simp
  ring

end SurfaceImpedanceOfATwoBeam
